import Mathlib

/-!
# Thermal noise and power relaxation in a spin-torque oscillator

A uniformly magnetised magnet precesses about an axis, driven by a spin current. Its power p is the cycle average of (1 − m_z)/2, with m_z the unit magnetisation along the axis; its amplitude r is √p.

In the first theorem, the angular frequency is ww + nn·r², the action is ll·r², gg is the amplitude damping rate at r, and tt is the thermal energy kT. Pb is the Boltzmann factor at r, without normalisation. The thermal noise is white and isotropic, and each of its two real components has correlation Db·δ(t − t′).

In the second, the amplitude is damped at the rate gg·(1 + q·p) and anti-damped by the drive at the rate z·gg·(1 − p). Here gg is the damping rate at zero power, q the coefficient of non-linear damping, z the drive divided by its threshold value, and pz the power at which the two rates are equal.
-/

open Real

namespace ThermalNoiseAndPowerRelaxationIn

/-- For an angular frequency that rises linearly with power, the radial probability currents from damping and from thermal noise of strength Db cancel in the Boltzmann distribution. -/
theorem boltzmann_radial_noise_current_balances_damping (r gg ww ll tt nn Db Pb : ℝ) (hr : 0 < r) (hgg : 0 < gg) (hww : 0 < ww) (hll : 0 < ll)
    (htt : 0 < tt) (hnn : 0 < nn) (eDb : Db = gg * tt / (ll * (ww + nn * r ^ 2)))
    (ePb : Pb = exp ((-ll) * (ww * r ^ 2 + nn * r ^ 4 / 2) / tt)) :
    Db / 2 * deriv (fun r ↦ exp ((-ll) * (ww * r ^ 2 + nn * r ^ 4 / 2) / tt)) r = (-gg) * r * Pb := by
  subst ePb eDb
  have hder : HasDerivAt (fun r ↦ exp ((-ll) * (ww * r ^ 2 + nn * r ^ 4 / 2) / tt)) _ r :=
    ((((((hasDerivAt_id' _).fun_pow 2).const_mul ww).fun_add ((((hasDerivAt_id' _).fun_pow 4).const_mul nn).div_const 2)).const_mul (-ll)).div_const tt).exp
  rw [hder.deriv]
  field_simp
  ring

/-- The rate of change of the power without noise, −2p times the damping rate minus the anti-damping rate, equals −2·gg·(z + q)·p·(p − pz). -/
theorem noiseless_power_rate_factored_about_operating_power (gg z q p pz : ℝ) (hgg : 0 < gg) (hz : 0 < z) (hq : 0 < q) (hp : 0 < p)
    (epz : pz = (z - 1) / (z + q)) :
    (-2) * p * (gg * (1 + q * p) - z * gg * (1 - p)) = (-2) * gg * (z + q) * p * (p - pz) := by
  subst epz
  field_simp
  ring

end ThermalNoiseAndPowerRelaxationIn
